import Mathlib

/-!
# Capture probability of a cryopanel behind a baffle

Nitrogen in free-molecular flow passes a baffle and reaches a cryopanel that captures part of the molecules striking it. W is the transmission probability of the baffle, the same in both directions, s is the sticking probability on the panel, and a is the panel area divided by the baffle area. The gas behind the baffle is well mixed and strikes all surfaces with one common flux, and the panel re-emits nothing. In the steady state, the fraction of the molecules arriving at the inlet that ends up on the panel is then the capture probability cf = W·a·s/(W + a·s). In the last theorem, a fraction g of the molecules that have passed the baffle strikes the panel on the first flight, before any mixing; those not captured there join the mixed gas. There, cf remains the value for complete mixing.
-/

open Real

namespace CaptureProbabilityOfACryopanelBehind

/-- The two-term baffle-limited form W − W²/(a·s) lies below the capture probability by the relative amount (W/(a·s))². -/
theorem baffle_limited_form_relative_shortfall (W s a cf : ℝ) (hW : 0 < W) (hs : 0 < s) (ha : 0 < a)
    (ecf : cf = W * a * s / (W + a * s)) :
    1 - (W - W ^ 2 / (a * s)) / cf = (W / (a * s)) ^ 2 := by
  subst ecf
  field_simp
  ring

/-- The two-term panel-limited form a·s − (a·s)²/W lies below the capture probability by the relative amount (a·s/W)². -/
theorem panel_limited_form_relative_shortfall (W s a cf : ℝ) (hW : 0 < W) (hs : 0 < s) (ha : 0 < a)
    (ecf : cf = W * a * s / (W + a * s)) :
    1 - (a * s - (a * s) ^ 2 / W) / cf = (a * s / W) ^ 2 := by
  subst ecf
  field_simp
  ring

/-- For a fully open baffle, W = 1, the derivative of the capture probability with respect to W is (a·s/(1 + a·s))². -/
theorem deriv_capture_wrt_transmission_at_open_baffle (s a : ℝ) (hs : 0 < s) (ha : 0 < a) :
    deriv (fun W ↦ W * a * s / (W + a * s)) 1 = (a * s / (1 + a * s)) ^ 2 := by
  have hder : HasDerivAt (fun W ↦ W * a * s / (W + a * s)) _ 1 :=
    (((hasDerivAt_id' _).mul_const a).mul_const s).fun_div ((hasDerivAt_id' _).add_const (a * s)) (by positivity)
  rw [hder.deriv]
  field_simp
  ring

/-- For perfect sticking, s = 1, the derivative of the capture probability with respect to s is a·W²/(W + a)². -/
theorem deriv_capture_wrt_sticking_at_perfect_sticking (W a : ℝ) (hW : 0 < W) (ha : 0 < a) :
    deriv (fun s ↦ W * a * s / (W + a * s)) 1 = a * W ^ 2 / (W + a) ^ 2 := by
  have hder : HasDerivAt (fun s ↦ W * a * s / (W + a * s)) _ 1 :=
    ((hasDerivAt_id' _).const_mul (W * a)).fun_div (((hasDerivAt_id' _).const_mul a).const_add W) (by positivity)
  rw [hder.deriv]
  ring

/-- The logarithmic sensitivity of the capture probability to the baffle transmission W is 1/(1 + x), where x = W/(a·s). -/
theorem log_sensitivity_of_capture_to_transmission (W s a cf : ℝ) (hW : 0 < W) (hs : 0 < s) (ha : 0 < a)
    (ecf : cf = W * a * s / (W + a * s)) :
    W * deriv (fun W ↦ W * a * s / (W + a * s)) W / cf = 1 / (1 + W / (a * s)) := by
  subst ecf
  have hder : HasDerivAt (fun W ↦ W * a * s / (W + a * s)) _ W :=
    (((hasDerivAt_id' _).mul_const a).mul_const s).fun_div ((hasDerivAt_id' _).add_const (a * s)) (by positivity)
  rw [hder.deriv]
  field_simp
  ring

/-- The logarithmic sensitivity of the capture probability to the sticking probability s is x/(1 + x), where x = W/(a·s). -/
theorem log_sensitivity_of_capture_to_sticking (W s a cf : ℝ) (hW : 0 < W) (hs : 0 < s) (ha : 0 < a)
    (ecf : cf = W * a * s / (W + a * s)) :
    s * deriv (fun s ↦ W * a * s / (W + a * s)) s / cf = W / (a * s) / (1 + W / (a * s)) := by
  subst ecf
  have hder : HasDerivAt (fun s ↦ W * a * s / (W + a * s)) _ s :=
    ((hasDerivAt_id' _).const_mul (W * a)).fun_div (((hasDerivAt_id' _).const_mul a).const_add W) (by positivity)
  rw [hder.deriv]
  field_simp
  ring

/-- The capture probability with a fraction g of first-flight hits on the panel is the well-mixed value cf multiplied by 1 + g·W/a. -/
theorem capture_with_first_flight_hits_eq_mixed_capture_mul (W s a g cf : ℝ) (hW : 0 < W) (hs : 0 < s) (ha : 0 < a) (hg : 0 < g)
    (ecf : cf = W * a * s / (W + a * s)) :
    W * (g * s + (1 - g * s) * a * s / (W + a * s)) = cf * (1 + g * W / a) := by
  subst ecf
  field_simp
  ring

end CaptureProbabilityOfACryopanelBehind
